import Mathlib

/-!
# Weyl–Paldus count and spin content with different orbitals for up and down spins

Nn electrons, p with spin up and q = Nn/2 − Mz with spin down, occupy n orthonormal orbitals per spin direction; Mz is the S_z eigenvalue (ħ = 1). Each down-spin orbital overlaps only its up-spin partner, with overlap s, and ee = 1 − s². The pseudospin T treats partner orbitals as identical; Tsq is the expectation value of T². The Weyl–Paldus count of multiplets with T = Mz is the difference of determinant counts C(n,p)C(n,q) − C(n,p+1)C(n,q−1), with C the binomial coefficient. The premises are S² = S₋S₊ + Mz(Mz+1), likewise for T², and ‖S₊ψ‖² = s²‖T₊ψ‖² + ee·q for normalised ψ. Sp is the nominal spin of a configuration with T = Mz = Sp, and Sp + jj is the true spin of one of its components. The theorems are algebraic steps, stated for positive real variables.
-/

open Real

namespace WeylPaldusCountAndSpinContent

/-- The numerator (p+1)(n+1−q) − (n−p)q, which arises in the difference of the two determinant counts, equals (n+1)(p−q+1). -/
theorem weyl_paldus_numerator_factorises (n p q : ℝ) (hn : 0 < n) (hp : 0 < p) (hq : 0 < q) :
    (p + 1) * (n + 1 - q) - (n - p) * q = (n + 1) * (p - q + 1) := by
  ring

/-- The expression for ⟨S²⟩ given by the premises, Mz(Mz+1) + (1−ee)(Tsq − Mz(Mz+1)) + ee(Nn/2 − Mz), equals the pseudospin value Tsq plus the correction ee(Nn/2 + Mz² − Tsq). -/
theorem spin_squared_expression_eq_pseudospin_plus_correction (Mz Nn Tsq ee : ℝ) (hMz : 0 < Mz) (hNn : 0 < Nn) (hTsq : 0 < Tsq) (hee : 0 < ee) :
    Mz * (Mz + 1) + (1 - ee) * (Tsq - Mz * (Mz + 1)) + ee * (Nn / 2 - Mz) = Tsq + ee * (Nn / 2 + Mz ^ 2 - Tsq) := by
  ring

/-- The factor (Sp+jj)(Sp+jj+1) − Sp(Sp+1), by which S₊ multiplies the squared norm of a component with spin Sp + jj and projection Sp, equals jj(2Sp+1+jj). -/
theorem first_spin_raising_factor (Sp jj : ℝ) (hSp : 0 < Sp) (hjj : 0 < jj) :
    (Sp + jj) * (Sp + jj + 1) - Sp * (Sp + 1) = jj * (2 * Sp + 1 + jj) := by
  ring

/-- The further factor (Sp+jj)(Sp+jj+1) − (Sp+1)(Sp+2), which a second application of S₊ brings to the squared norm at projection Sp + 1, equals (jj−1)(2Sp+2+jj). -/
theorem second_spin_raising_factor (Sp jj : ℝ) (hSp : 0 < Sp) (hjj : 0 < jj) :
    (Sp + jj) * (Sp + jj + 1) - (Sp + 1) * (Sp + 2) = (jj - 1) * (2 * Sp + 2 + jj) := by
  ring

end WeylPaldusCountAndSpinContent
